import Mathlib

/-!
# Output powers and extinction limit of an unbalanced Mach-Zehnder modulator

In a Mach-Zehnder modulator, two coherent fields of the same frequency, mode and polarization reach a lossless combiner that splits each input equally. Their complex amplitudes are b₁ = u1 + i·v1 and b₂ = u2 + i·v2, scaled so that the squared modulus is power. The arriving powers are p₁ = u1² + v1² and p₂ = u2² + v2². The output fields are (b₁ + b₂)/√2, with power Pp, and (b₁ − b₂)/√2, with power Pm.

An excess loss of L decibels in one arm gives the amplitude ratio r = |b₂|/|b₁| = 10^(−L/20), so doubling L replaces r by r². If the drive changes only the phases and 0 < r < 1, the largest extinction ratio (on power over off power at one output) is Xr = ((1 + r)/(1 − r))². This expression is taken as given here.
-/

open Real

namespace OutputPowersAndExtinctionLimitOf

/-- The two output powers of the combiner add up to the total power arriving from the two arms: Pp + Pm = p₁ + p₂. -/
theorem output_powers_sum_eq_arriving_powers_sum (u1 v1 u2 v2 Pm Pp : ℝ) (ePm : Pm = ((u1 - u2) ^ 2 + (v1 - v2) ^ 2) / 2)
    (ePp : Pp = ((u1 + u2) ^ 2 + (v1 + v2) ^ 2) / 2) :
    Pp + Pm = u1 ^ 2 + v1 ^ 2 + u2 ^ 2 + v2 ^ 2 := by
  subst ePp ePm
  ring

/-- The product of the two output powers equals (p₁ − p₂)²/4 plus the square of u1·v2 − u2·v1, the imaginary part of conj(b₁)·b₂. -/
theorem output_powers_product_eq_imbalance_sq_add_cross_term_sq (u1 v1 u2 v2 Pm Pp : ℝ) (ePm : Pm = ((u1 - u2) ^ 2 + (v1 - v2) ^ 2) / 2)
    (ePp : Pp = ((u1 + u2) ^ 2 + (v1 + v2) ^ 2) / 2) :
    Pp * Pm = (u1 ^ 2 + v1 ^ 2 - u2 ^ 2 - v2 ^ 2) ^ 2 / 4 + (u1 * v2 - u2 * v1) ^ 2 := by
  subst ePp ePm
  ring

/-- For r > 0 and r ≠ 1, replacing r by r², which corresponds to doubling the excess loss in decibels, turns the extinction limit Xr = ((1 + r)/(1 − r))² into (1 + Xr)²/(4·Xr). -/
theorem extinction_limit_at_doubled_excess_loss (r Xr : ℝ) (hr : 0 < r) (hne : 1 - r ≠ 0) (hne1 : 1 - r ^ 2 ≠ 0) (hne2 : 4 * Xr ≠ 0)
    (eXr : Xr = ((1 + r) / (1 - r)) ^ 2) :
    ((1 + r ^ 2) / (1 - r ^ 2)) ^ 2 = (1 + Xr) ^ 2 / (4 * Xr) := by
  subst eXr
  field_simp
  ring

end OutputPowersAndExtinctionLimitOf
